import Mathlib

/-!
# Bootstrapped pull-up transistor in a gate-driver stage

A diode-connected transistor precharges the gate node of a pull-up transistor to one threshold below the supply. The node then floats while the output rises. It has capacitance cb to the output and cp to zero potential; bb = cb/(cb + cp). v is the supply voltage, x the output voltage and vt the common threshold. For separate thresholds, v1 is that of the diode-connected and v2 that of the pull-up transistor, with low level vl instead of zero.

Overdrive is gate-source voltage minus threshold. In the derivatives, s is the time since the regime began, cc the effective capacitance charged and kk the conducting transistor's transconductance parameter (saturation current kk/2 · overdrive²). For the overdrives gpre (precharge) and gsat (saturated pull-up), v is instead the initial overdrive. ulin is supply minus output voltage in the linear regime, mm the pull-up overdrive at full output.
-/

open Real

namespace BootstrappedPullUpTransistorInA

/-- With the gate node at v − vt + bb·x, its charge equals the charge it held after precharge, when the output was at zero. -/
theorem floating_gate_charge_conserved (cb cp v vt x bb : ℝ) (hcb : 0 < cb) (hcp : 0 < cp) (hv : 0 < v) (hvt : 0 < vt)
    (hx : 0 < x) (ebb : bb = cb / (cb + cp)) :
    cb * (v - vt + bb * x - x) + cp * (v - vt + bb * x) = (cb + cp) * (v - vt) := by
  subst ebb
  field_simp
  ring

/-- The overdrive of the pull-up transistor equals bb·v − 2·vt plus (1 − bb) times the gap between supply and output voltage. -/
theorem pull_up_overdrive_in_terms_of_gap (cb cp v vt x bb : ℝ) (hcb : 0 < cb) (hcp : 0 < cp) (hv : 0 < v) (hvt : 0 < vt)
    (hx : 0 < x) (ebb : bb = cb / (cb + cp)) :
    v - vt + bb * x - x - vt = bb * v - 2 * vt + (1 - bb) * (v - x) := by
  subst ebb
  ring

/-- When the output rises by x and the floating gate by bb·x, the charge supplied to the output plate of the bootstrap capacitor is x times the series capacitance of cb and cp. -/
theorem bootstrap_charge_eq_series_capacitance_mul_output (cb cp x bb : ℝ) (hcb : 0 < cb) (hcp : 0 < cp) (hx : 0 < x) (ebb : bb = cb / (cb + cp)) :
    cb * (x - bb * x) = cb * cp / (cb + cp) * x := by
  subst ebb
  field_simp
  ring

/-- The given overdrive of the diode-connected transistor during precharge falls at the rate kk/(2·cc) times its square. -/
theorem precharge_overdrive_rate (v kk cc s gpre : ℝ) (hv : 0 < v) (hkk : 0 < kk) (hcc : 0 < cc) (hs : 0 < s)
    (egpre : gpre = v / (1 + kk * v * s / (2 * cc))) :
    deriv (fun s ↦ v / (1 + kk * v * s / (2 * cc))) s = (-kk) / (2 * cc) * gpre ^ 2 := by
  subst egpre
  have hder : HasDerivAt (fun s ↦ v / (1 + kk * v * s / (2 * cc))) _ s :=
    (hasDerivAt_const _ v).fun_div ((((hasDerivAt_id' _).const_mul (kk * v)).div_const (2 * cc)).const_add 1) (by positivity)
  rw [hder.deriv]
  field_simp
  ring

/-- The given overdrive of the saturated pull-up transistor falls at the rate (1 − bb)·kk/(2·cc) times its square. -/
theorem saturated_pull_up_overdrive_rate (cb cp v kk cc s bb gsat : ℝ) (hcb : 0 < cb) (hcp : 0 < cp) (hv : 0 < v) (hkk : 0 < kk)
    (hcc : 0 < cc) (hs : 0 < s) (hne : 1 + (1 - bb) * kk * v * s / (2 * cc) ≠ 0)
    (hne1 : 1 + (1 - cb / (cb + cp)) * kk * v * s / (2 * cc) ≠ 0) (ebb : bb = cb / (cb + cp))
    (egsat : gsat = v / (1 + (1 - bb) * kk * v * s / (2 * cc))) :
    deriv (fun s ↦ v / (1 + (1 - cb / (cb + cp)) * kk * v * s / (2 * cc))) s = (-(1 - bb)) * kk / (2 * cc) * gsat ^ 2 := by
  subst egsat ebb
  have hder : HasDerivAt (fun s ↦ v / (1 + (1 - cb / (cb + cp)) * kk * v * s / (2 * cc))) _ s :=
    (hasDerivAt_const _ v).fun_div ((((hasDerivAt_id' _).const_mul ((1 - cb / (cb + cp)) * kk * v)).div_const (2 * cc)).const_add 1) hne1
  rw [hder.deriv]
  field_simp
  ring

/-- The given gap ulin between supply and output voltage satisfies the linear-regime equation of motion: its time derivative is −(kk/cc)·ulin·(mm + (1/2 − bb)·ulin). -/
theorem linear_regime_gap_rate (cb cp kk cc mm s bb ulin : ℝ) (hcb : 0 < cb) (hcp : 0 < cp) (hkk : 0 < kk)
    (hcc : 0 < cc) (hmm : 0 < mm) (hs : 0 < s)
    (hne : exp (kk * mm * s / cc) - 1 + 2 * bb ≠ 0)
    (hne1 : exp (kk * mm * s / cc) - 1 + 2 * (cb / (cb + cp)) ≠ 0)
    (ebb : bb = cb / (cb + cp))
    (eulin : ulin = 2 * mm / (exp (kk * mm * s / cc) - 1 + 2 * bb)) :
    deriv (fun s ↦ 2 * mm / (exp (kk * mm * s / cc) - 1 + 2 * (cb / (cb + cp)))) s = (-kk) / cc * ulin * (mm + (1 / 2 - bb) * ulin) := by
  subst eulin ebb
  have hder : HasDerivAt (fun s ↦ 2 * mm / (exp (kk * mm * s / cc) - 1 + 2 * (cb / (cb + cp)))) _ s :=
    (hasDerivAt_const _ (2 * mm)).fun_div (((((hasDerivAt_id' _).const_mul (kk * mm)).div_const cc).exp.sub_const 1).add_const (2 * (cb / (cb + cp)))) hne1
  rw [hder.deriv]
  grind

/-- With the output at the supply voltage, the overdrive of the pull-up transistor is bb times the swing from low level to supply, minus the two thresholds. -/
theorem full_output_overdrive_with_separate_thresholds (cb cp v vl v1 v2 bb : ℝ) (hcb : 0 < cb) (hcp : 0 < cp) (hv : 0 < v) (hvl : 0 < vl)
    (hv1 : 0 < v1) (hv2 : 0 < v2) (ebb : bb = cb / (cb + cp)) :
    v - v1 + bb * (v - vl) - v - v2 = bb * (v - vl) - v1 - v2 := by
  subst ebb
  ring

end BootstrappedPullUpTransistorInA
